import Mathlib

/-!
# Steady-state energy release in four-point bending of bonded wafers

Two equal, linearly elastic wafers, bonded face to face, are bent between four pins in plane strain. The lower wafer is notched through, and a crack runs from the notch along the bond, its tip far from notch and pins. Pt is the total load, st the horizontal distance from an inner pin to the neighbouring outer pin, bt the specimen width and dw the thickness of one wafer. Y is the plane-strain modulus of the wafers along the beam, and Gs the energy released per unit of new crack area. For cubic wafers with surface (001) and beam axis [110], A1, A2 and A4 are the stiffness constants C₁₁, C₁₂ and C₄₄, and ex is the strain along the beam. Yc is the plane-strain modulus of a film carried by each wafer at the bond.
-/

open Real

namespace SteadyStateEnergyReleaseInFour

/-- For a strain ex along [110], no strain across the width and a strain −A2·ex/A1 through the thickness, the elastic energy density of the cubic crystal is ex²/2 times the modulus (A1 + A2)/2 + A4 − A2²/A1. -/
theorem cubic_energy_density_for_strain_along_110 (ex A1 A2 A4 : ℝ) (hex : 0 < ex) (hA1 : 0 < A1) (hA2 : 0 < A2) (hA4 : 0 < A4) :
    A1 * ((ex / 2) ^ 2 + (ex / 2) ^ 2 + ((-A2) * ex / A1) ^ 2) / 2 + A2 * ((ex / 2) ^ 2 + ex * ((-A2) * ex / A1) / 2 + ex * ((-A2) * ex / A1) / 2) + 2 * A4 * (ex / 2) ^ 2 = ex ^ 2 / 2 * ((A1 + A2) / 2 + A4 - A2 ^ 2 / A1) := by
  field_simp
  ring

/-- Inserting the bending moment per unit width M = Pt·st/(2·bt) into 21·M²/(4·Y·dw³) gives the energy release rate Gs = 21·Pt²·st²/(16·Y·bt²·dw³). -/
theorem energy_release_rate_from_bending_moment (Y dw Pt st bt Gs : ℝ) (hY : 0 < Y) (hdw : 0 < dw) (hPt : 0 < Pt) (hst : 0 < st)
    (hbt : 0 < bt) (eGs : Gs = 21 * Pt ^ 2 * st ^ 2 / (16 * Y * bt ^ 2 * dw ^ 3)) :
    21 * (Pt * st / (2 * bt)) ^ 2 / (4 * Y * dw ^ 3) = Gs := by
  subst eGs
  ring

/-- At zero film thickness, the energy release rate given by the bending stiffnesses of the film-coated wafers equals that of the bare wafers at the same moment: their ratio is 1. -/
theorem energy_release_ratio_eq_one_at_zero_film_thickness (Y dw Yc : ℝ) (hY : 0 < Y) (hdw : 0 < dw) (hYc : 0 < Yc)
    (hne : (Y * dw ^ 3 + Yc * 0 ^ 3) / 3 - (Y * dw ^ 2 - Yc * 0 ^ 2) ^ 2 / (4 * (Y * dw + Yc * 0)) ≠ 0)
    (hne1 : 4 * (Y * dw + Yc * 0) ≠ 0)
    (hne2 : 2 * (Yc * 0 ^ 3 + Y * ((dw + 0) ^ 3 - 0 ^ 3)) / 3 ≠ 0) :
    (1 / ((Y * dw ^ 3 + Yc * 0 ^ 3) / 3 - (Y * dw ^ 2 - Yc * 0 ^ 2) ^ 2 / (4 * (Y * dw + Yc * 0))) - 1 / (2 * (Yc * 0 ^ 3 + Y * ((dw + 0) ^ 3 - 0 ^ 3)) / 3)) * 2 * Y * dw ^ 3 / 21 = 1 := by
  grind

end SteadyStateEnergyReleaseInFour
